import Mathlib

/-!
# Two identities for the read transient of a DRAM bitline

A precharged DRAM bitline is modelled as a uniform resistor–capacitor ladder. Node 0 is the sense amplifier input, with capacitance ca. Nodes 1 to N each have capacitance cc, and neighbouring nodes are joined by a resistance r. At time zero, a storage capacitor is connected to node N through a constant resistance.

With Laplace variable s > 0, the transformed current entering node n from the cell side is s·gₙ·U₀, where U₀ is the transformed deviation of node 0 from its precharge voltage. Thus g₀ = ca. The parameter th > 0 is defined by 2·cosh(th) = 2 + s·r·cc.

The symbol tt is the elapsed time, and ta is the sum of the network's time constants. The fraction of the final signal still missing at time tt is at most exp(−λ·tt)/(1 − λ·ta) for 0 ≤ λ < 1/ta; this bound is taken as given.
-/

open Real

namespace TwoIdentitiesForTheReadTransient

/-- For positive th, ca and cc, the hyperbolic closed form for the current coefficient gₙ, evaluated at n = 0, equals the amplifier capacitance ca. -/
theorem ladder_current_coefficient_at_node_zero_eq_amplifier_capacitance (th ca cc : ℝ) (hth : 0 < th) (hca : 0 < ca) (hcc : 0 < cc) :
    cc * sinh ((0 + 1 / 2) * th) / (2 * sinh (th / 2)) + (ca - cc / 2) * cosh ((0 + 1 / 2) * th) / cosh (th / 2) = ca := by
  field_simp
  ring

/-- For positive tt and ta and a nonzero denominator, the expression exp(−λ·tt)/(1 − λ·ta) in the bound on the missing signal fraction equals (tt/ta)·exp(1 − tt/ta) at the rate λ = 1/ta − 1/tt. -/
theorem missing_signal_bound_at_chosen_rate (tt ta : ℝ) (htt : 0 < tt) (hta : 0 < ta) (hne : 1 - (1 / ta - 1 / tt) * ta ≠ 0) :
    exp ((-(1 / ta - 1 / tt)) * tt) / (1 - (1 / ta - 1 / tt) * ta) = tt / ta * exp (1 - tt / ta) := by
  grind

end TwoIdentitiesForTheReadTransient
